import Mathlib

/-!
# A liquid film in a cylindrical nanopore at its stability limit

A rigid cylindrical pore of radius a is lined with a uniform film of incompressible liquid with constant surface tension g, exposed to ideal vapour. H is the Hamaker parameter; a film of thickness x has the flat-film disjoining pressure H/(6πx³). The undersaturation is S = (RT/Vₘ) ln(p₀/p), with Vₘ the liquid's molar volume and p/p₀ the relative pressure. The work of p₀ − p is neglected.

The film is in balance with the vapour when S = F(x) = H/(6πx³) + g/(a − x). Its grand potential per pore length exceeds that of the filled pore by W = 2πg(a − x) + H(a − x)²/(6ax²) − πS(a − x)². The symbol h denotes the thickness at the stability limit, where F′(h) = 0, so that H = 2πgh⁴/(a − h)² and S = F(h).
-/

open Real

namespace ALiquidFilmInACylindrical

/-- The undersaturation F(x) = H/(6πx³) + g/(a − x) at which a film is in balance with the vapour has derivative g/(a − x)² − H/(2πx⁴) with respect to the film thickness x. -/
theorem deriv_balance_undersaturation_wrt_thickness (x a g H : ℝ) (hx : 0 < x) (ha : 0 < a) (hg : 0 < g) (hH : 0 < H) (hne : a - x ≠ 0)
    (hne1 : (a - x) ^ 2 ≠ 0) :
    deriv (fun x ↦ H / (6 * π * x ^ 3) + g / (a - x)) x = g / (a - x) ^ 2 - H / (2 * π * x ^ 4) := by
  have hder : HasDerivAt (fun x ↦ H / (6 * π * x ^ 3) + g / (a - x)) _ x :=
    ((hasDerivAt_const _ H).fun_div (((hasDerivAt_id' _).fun_pow 3).const_mul (6 * π)) (by positivity)).fun_add ((hasDerivAt_const _ g).fun_div ((hasDerivAt_id' _).const_sub a) hne)
  rw [hder.deriv]
  field_simp
  ring

/-- With the stability-limit values H = 2πgh⁴/(a − h)² and S = F(h) substituted, the excess grand potential per length of the lined pore over the filled pore, at film thickness h, equals πg(a − h)(1 − h/(3a)). -/
theorem excess_grand_potential_at_stability_limit (a h g : ℝ) (ha : 0 < a) (hh : 0 < h) (hg : 0 < g) (hne : (a - h) ^ 2 ≠ 0)
    (hne1 : a - h ≠ 0) :
    2 * π * g * (a - h) + 2 * π * g * h ^ 4 / (a - h) ^ 2 * (a - h) ^ 2 / (6 * a * h ^ 2) - π * (2 * π * g * h ^ 4 / (a - h) ^ 2 / (6 * π * h ^ 3) + g / (a - h)) * (a - h) ^ 2 = π * g * (a - h) * (1 - h / (3 * a)) := by
  field_simp
  ring

end ALiquidFilmInACylindrical
